import Mathlib

/-!
# Energy barriers for islands and dislocation half-loops in a strained film

A flat, coherently strained cubic (001) film can relax by forming an island or a dislocation half-loop. Elasticity is linear; film and substrate share the elastic constants C1 = C₁₁ and C2 = C₁₂. Both in-plane strains equal e > 0, taken as tensile; reversing all strains leaves the energy density unchanged. M = C1 + C2 − 2·C2²/C1 is the biaxial modulus.

A square pyramidal island of base side L and facet slope t has energy eta·L² − w·t·L³/6, neglecting edges. Here eta is the net surface cost per base area, and w = g·M·e² the elastic energy released per island volume (g: dimensionless relief factor).

A semicircular half-loop of radius rad has energy π·lam·rad − π·tb·rad²/2. Here lam is the constant effective line energy, and tb the force per dislocation length: resolved shear stress times Burgers vector length. All parameters are positive.
-/

open Real

namespace EnergyBarriersForIslandsAndDislocation

/-- For a film under tensile in-plane strain e, the elastic energy density C1·(2e² + z²)/2 + C2·(e² + 2e·z), evaluated at the free-surface normal strain z = −2·C2·e/C1, equals (C1 + C2 − 2·C2²/C1)·e². -/
theorem flat_film_energy_density_eq_biaxial_modulus_mul_strain_sq (C1 C2 e : ℝ) (hC1 : 0 < C1) (hC2 : 0 < C2) (he : 0 < e) :
    C1 * (2 * e ^ 2 + ((-2) * C2 * e / C1) ^ 2) / 2 + C2 * (e ^ 2 + 2 * e * ((-2) * C2 * e / C1)) = (C1 + C2 - 2 * C2 ^ 2 / C1) * e ^ 2 := by
  field_simp
  ring

/-- At the critical base side L = 4·eta/(w·t), the island energy eta·L² − w·t·L³/6 equals 16·eta³/(3·w²·t²). -/
theorem island_energy_at_critical_base_side (eta w t : ℝ) (heta : 0 < eta) (hw : 0 < w) (ht : 0 < t) :
    eta * (4 * eta / (w * t)) ^ 2 - w * t * (4 * eta / (w * t)) ^ 3 / 6 = 16 * eta ^ 3 / (3 * w ^ 2 * t ^ 2) := by
  field_simp
  ring

/-- The derivative of the half-loop energy with respect to its radius rad is π·(lam − tb·rad). -/
theorem half_loop_energy_deriv_wrt_radius (rad lam tb : ℝ) (hrad : 0 < rad) (hlam : 0 < lam) (htb : 0 < tb) :
    deriv (fun rad ↦ π * lam * rad - π * tb * rad ^ 2 / 2) rad = π * (lam - tb * rad) := by
  have hder : HasDerivAt (fun rad ↦ π * lam * rad - π * tb * rad ^ 2 / 2) _ rad :=
    ((hasDerivAt_id' _).const_mul (π * lam)).fun_sub ((((hasDerivAt_id' _).fun_pow 2).const_mul (π * tb)).div_const 2)
  rw [hder.deriv]
  ring

/-- At the critical radius rad = lam/tb, the half-loop energy equals π·lam²/(2·tb). -/
theorem half_loop_energy_at_critical_radius (lam tb : ℝ) (hlam : 0 < lam) (htb : 0 < tb) :
    π * lam * (lam / tb) - π * tb * (lam / tb) ^ 2 / 2 = π * lam ^ 2 / (2 * tb) := by
  field_simp
  ring

end EnergyBarriersForIslandsAndDislocation
